import Mathlib

/-!
# Exponent identities for tunnelling from a metal into a fractional quantum Hall edge

Electrons tunnel at zero temperature through a point contact from a metal into a quantum Hall edge with filling factor ν = n/(2pn + s), s = ±1. Here n is the number of edge channels, and 2p is the coefficient in their commutator matrix K = s𝟙 + 2p qqᵀ, q = (1, …, 1)ᵀ. Physically n and p are positive integers; the theorems take them as positive reals.

Assume the charged mode is decoupled from the n − 1 neutral modes, which travel with it for s = +1 and against it for s = −1. The golden rule then gives I ∝ V^α at small voltage, with α = 1/ν + β. The charged mode contributes 1/ν = (2pn + s)/n, the neutral modes β = 1 − 1/n. The single-channel electron operator has exchange phase π(1/ν + sβ). The theorems prove algebraic identities for these expressions.
-/

open Real

namespace ExponentIdentitiesForTunnellingFromA

/-- For ν = n/(2pn + 1), the charged contribution 1/ν and the neutral contribution 1 − 1/n add up to 2p + 1, independent of n. -/
theorem charged_plus_neutral_exponent_copropagating (p n : ℝ) (hp : 0 < p) (hn : 0 < n) :
    (2 * p * n + 1) / n + 1 - 1 / n = 2 * p + 1 := by
  field_simp
  ring

/-- For ν = n/(2pn − 1), the charged contribution 1/ν and the neutral contribution 1 − 1/n add up to 2p + 1 − 2/n. -/
theorem charged_plus_neutral_exponent_counterpropagating (p n : ℝ) (hp : 0 < p) (hn : 0 < n) :
    (2 * p * n - 1) / n + 1 - 1 / n = 2 * p + 1 - 2 / n := by
  field_simp
  ring

/-- For ν = n/(2pn − 1), the expression 2/ν + 1 − 2p equals 2p + 1 − 2/n, the tunnelling exponent at decoupling. -/
theorem counterpropagating_exponent_in_terms_of_filling_factor (p n : ℝ) (hp : 0 < p) (hn : 0 < n) :
    2 * (2 * p * n - 1) / n + 1 - 2 * p = 2 * p + 1 - 2 / n := by
  field_simp
  ring

/-- For ν = n/(2pn − 1), the difference 1/ν − (1 − 1/n), which is the exchange phase of the single-channel electron operator in units of π, equals 2p − 1. -/
theorem charged_minus_neutral_exchange_phase_counterpropagating (p n : ℝ) (hp : 0 < p) (hn : 0 < n) :
    (2 * p * n - 1) / n - (1 - 1 / n) = 2 * p - 1 := by
  field_simp
  ring

end ExponentIdentitiesForTunnellingFromA
